import Mathlib

/-!
# Surface termination and decomposition threshold of an oxide in O₂

An oxide with yy O atoms per metal atom exchanges oxygen with O₂ gas. The chemical potential per O atom is Ez/2 + dm, where Ez is the molecular ground-state energy. Oxide and metal have free energies gb and gm per formula unit; Gform = gb − gm − yy·Ez/2 is the formation free energy. Two symmetric slabs each contain NM metal atoms and have two faces, each one cell of area ar. The stoichiometric slab has free energy Gz and surface free energy per area gz; the slab with nn excess O atoms per cell has Gs and gn. Its cost per cell relative to the stoichiometric termination at dm = 0 is en. de is a lowering of Ez at fixed free energies of the solids. Gs, Gz, NM, gb, gm, Ez, dm, de, nn, ar and yy are taken positive.
-/

open Real

namespace SurfaceTerminationAndDecompositionThresholdOf

/-- At the oxygen chemical potential Ez/2 + Gform/yy, the metal plus yy oxygen atoms from the reservoir has the same free energy as one formula unit of the oxide. -/
theorem oxide_and_metal_balance_at_decomposition_threshold (gb gm Ez yy Gform : ℝ) (hgb : 0 < gb) (hgm : 0 < gm) (hEz : 0 < Ez) (hyy : 0 < yy)
    (eGform : Gform = gb - gm - yy * Ez / 2) :
    gm + yy * (Ez / 2 + Gform / yy) = gb := by
  subst eGform
  field_simp
  ring

/-- For positive nn and dm, the surface free energy of the termination with nn excess O atoms per cell minus that of the stoichiometric termination is (en − nn·dm)/ar. -/
theorem relative_surface_energy_linear_in_chemical_potential (Gs Gz NM gb Ez dm nn ar en gn gz : ℝ) (hGs : 0 < Gs) (hGz : 0 < Gz) (hNM : 0 < NM)
    (hgb : 0 < gb) (hEz : 0 < Ez) (hdm : 0 < dm) (hnn : 0 < nn) (har : 0 < ar)
    (een : en = ar * ((Gs - NM * gb - 2 * nn * (Ez / 2 + 0)) / (2 * ar) - (Gz - NM * gb) / (2 * ar)))
    (egn : gn = (Gs - NM * gb - 2 * nn * (Ez / 2 + dm)) / (2 * ar))
    (egz : gz = (Gz - NM * gb) / (2 * ar)) :
    gn - gz = (en - nn * dm) / ar := by
  subst egz egn een
  field_simp
  ring

/-- Lowering the O₂ ground-state energy by de raises the cost per cell of the termination with nn excess O atoms, relative to the stoichiometric one at dm = 0, by nn·de/2. -/
theorem lowering_o2_energy_raises_oxygen_rich_termination_cost (Gs Gz NM gb Ez nn ar de en : ℝ) (hGs : 0 < Gs) (hGz : 0 < Gz) (hNM : 0 < NM)
    (hgb : 0 < gb) (hEz : 0 < Ez) (hnn : 0 < nn) (har : 0 < ar) (hde : 0 < de)
    (een : en = ar * ((Gs - NM * gb - 2 * nn * (Ez / 2 + 0)) / (2 * ar) - (Gz - NM * gb) / (2 * ar))) :
    ar * ((Gs - NM * gb - 2 * nn * ((Ez - de) / 2 + 0)) / (2 * ar) - (Gz - NM * gb) / (2 * ar)) - en = nn * de / 2 := by
  subst een
  field_simp
  ring

/-- Lowering the O₂ ground-state energy by de raises the oxide's decomposition threshold Gform/yy by de/2. -/
theorem lowering_o2_energy_raises_decomposition_threshold (gb gm Ez de yy Gform : ℝ) (hgb : 0 < gb) (hgm : 0 < gm) (hEz : 0 < Ez) (hde : 0 < de)
    (hyy : 0 < yy) (eGform : Gform = gb - gm - yy * Ez / 2) :
    (gb - gm - yy * (Ez - de) / 2) / yy - Gform / yy = de / 2 := by
  subst eGform
  field_simp
  ring

end SurfaceTerminationAndDecompositionThresholdOf
